import Mathlib

/-!
# Neutral radius of a lined through-silicon via

A cylindrical metal via (radius a, conductivity kmet) lies in silicon (conductivity ksil), separated by a thin liner of area resistance RL. Heat conduction is steady, source-free and two-dimensional, with constant isotropic conductivities and applied temperature gradient −G along x. In polar coordinates, T = −Amp·G·r·cosθ in the metal and T = −G(r − bt·a²/r)cosθ outside. The via's apparent conductivity is kv = 1/(1/kmet + RL/a). A via is neutral when it leaves the silicon's temperature undisturbed, meaning its apparent conductivity equals ksil. For kmet > ksil, aN = RL/(1/ksil − 1/kmet) is the neutral radius.

Alternatively, the liner is a shell of conductivity klin, inner radius b and outer radius a. Then cc = b²/a², tau = (1 − cc)/(1 + cc), kw is the apparent conductivity, and tauN is the neutral value of tau. Denominators are assumed nonzero.
-/

open Real

namespace NeutralRadiusOfALinedThrough

/-- With Amp = 2·ksil·kv/(kmet·(kv + ksil)) and dipole strength bt = (kv − ksil)/(kv + ksil), the radial flux coefficients on the two sides of the liner agree: kmet·Amp = ksil·(1 + bt). -/
theorem radial_flux_matches_across_liner (a kmet ksil RL kv Amp bt : ℝ) (ha : 0 < a) (hkmet : 0 < kmet) (hksil : 0 < ksil)
    (hRL : 0 < RL) (ekv : kv = 1 / (1 / kmet + RL / a))
    (eAmp : Amp = 2 * ksil * kv / (kmet * (kv + ksil)))
    (ebt : bt = (kv - ksil) / (kv + ksil)) :
    kmet * Amp = ksil * (1 + bt) := by
  subst ebt eAmp ekv
  field_simp
  ring

/-- At the radius aN, the apparent conductivity of the lined via equals the conductivity of silicon. -/
theorem apparent_conductivity_eq_silicon_at_neutral_radius (kmet ksil RL aN : ℝ) (hkmet : 0 < kmet) (hksil : 0 < ksil) (hRL : 0 < RL)
    (hne : 1 / ksil - 1 / kmet ≠ 0) (hne1 : 1 / kmet + RL / aN ≠ 0) (hne2 : aN ≠ 0)
    (eaN : aN = RL / (1 / ksil - 1 / kmet)) :
    1 / (1 / kmet + RL / aN) = ksil := by
  subst eaN
  grind

/-- The neutral radius can be written as RL·ksil·kmet/(kmet − ksil). -/
theorem neutral_radius_in_terms_of_conductivity_difference (kmet ksil RL aN : ℝ) (hkmet : 0 < kmet) (hksil : 0 < ksil) (hRL : 0 < RL)
    (hne : 1 / ksil - 1 / kmet ≠ 0) (hne1 : kmet - ksil ≠ 0)
    (eaN : aN = RL / (1 / ksil - 1 / kmet)) :
    aN = RL * ksil * kmet / (kmet - ksil) := by
  subst eaN
  field_simp

/-- The apparent resistivity 1/kv of the via minus the resistivity 1/ksil of silicon equals RL·(1/a − 1/aN). -/
theorem apparent_resistivity_minus_silicon_resistivity (a kmet ksil RL aN kv : ℝ) (ha : 0 < a) (hkmet : 0 < kmet) (hksil : 0 < ksil)
    (hRL : 0 < RL) (hne : 1 / ksil - 1 / kmet ≠ 0) (hne1 : aN ≠ 0)
    (eaN : aN = RL / (1 / ksil - 1 / kmet)) (ekv : kv = 1 / (1 / kmet + RL / a)) :
    1 / kv - 1 / ksil = RL * (1 / a - 1 / aN) := by
  subst ekv eaN
  field_simp
  ring

/-- The neutral radius equals ksil·RL, the thickness of a silicon slab with the same area resistance as the liner, divided by 1 − ksil/kmet. -/
theorem neutral_radius_in_terms_of_equivalent_silicon_thickness (kmet ksil RL aN : ℝ) (hkmet : 0 < kmet) (hksil : 0 < ksil) (hRL : 0 < RL)
    (hne : 1 / ksil - 1 / kmet ≠ 0) (hne1 : 1 - ksil / kmet ≠ 0)
    (eaN : aN = RL / (1 / ksil - 1 / kmet)) :
    aN = ksil * RL / (1 - ksil / kmet) := by
  subst eaN
  field_simp

/-- The area resistance of the liner plus that of a length aN of metal equals the area resistance of a length aN of silicon. -/
theorem area_resistances_balance_at_neutral_radius (kmet ksil RL aN : ℝ) (hkmet : 0 < kmet) (hksil : 0 < ksil) (hRL : 0 < RL)
    (hne : 1 / ksil - 1 / kmet ≠ 0) (eaN : aN = RL / (1 / ksil - 1 / kmet)) :
    RL + aN / kmet = aN / ksil := by
  subst eaN
  grind

/-- The ratio of a²·(kmet − ksil) to a·RL·kmet·ksil is a/aN. Up to a common factor, these two terms are the gain from the metal and the loss at the liner in the lateral conductivity of silicon with dilute vias. -/
theorem metal_gain_over_liner_loss_eq_radius_ratio (a kmet ksil RL aN : ℝ) (ha : 0 < a) (hkmet : 0 < kmet) (hksil : 0 < ksil) (hRL : 0 < RL)
    (hne : 1 / ksil - 1 / kmet ≠ 0) (hne1 : aN ≠ 0) (eaN : aN = RL / (1 / ksil - 1 / kmet)) :
    a ^ 2 * (kmet - ksil) / (a * RL * kmet * ksil) = a / aN := by
  subst eaN
  field_simp

/-- For a shell liner, the reciprocal of the apparent conductivity kw = klin·(kmet + klin·tau)/(klin + kmet·tau) is (1/kmet + tau/klin)/(1 + klin·tau/kmet). -/
theorem apparent_resistivity_with_shell_liner (kmet klin cc tau kw : ℝ) (hkmet : 0 < kmet) (hklin : 0 < klin) (hcc : 0 < cc)
    (hne : klin + kmet * tau ≠ 0) (hne1 : kw ≠ 0) (hne2 : 1 + klin * tau / kmet ≠ 0)
    (etau : tau = (1 - cc) / (1 + cc))
    (ekw : kw = klin * (kmet + klin * tau) / (klin + kmet * tau)) :
    1 / kw = (1 / kmet + tau / klin) / (1 + klin * tau / kmet) := by
  subst ekw etau
  field_simp

/-- When tau takes the value tauN = klin·(kmet − ksil)/(kmet·ksil − klin²), the expression for the apparent conductivity of a via with a shell liner equals ksil. -/
theorem shell_apparent_conductivity_eq_silicon_at_neutral_tau (kmet ksil klin tauN : ℝ) (hkmet : 0 < kmet) (hksil : 0 < ksil) (hklin : 0 < klin)
    (hne : kmet * ksil - klin ^ 2 ≠ 0) (hne1 : klin + kmet * tauN ≠ 0)
    (etauN : tauN = klin * (kmet - ksil) / (kmet * ksil - klin ^ 2)) :
    klin * (kmet + klin * tauN) / (klin + kmet * tauN) = ksil := by
  subst etauN
  grind

/-- The denominator kmet·ksil − klin² of tauN minus its numerator klin·(kmet − ksil) factors as (kmet + klin)·(ksil − klin). -/
theorem neutral_tau_denominator_minus_numerator (kmet ksil klin : ℝ) (hkmet : 0 < kmet) (hksil : 0 < ksil) (hklin : 0 < klin) :
    kmet * ksil - klin ^ 2 - klin * (kmet - ksil) = (kmet + klin) * (ksil - klin) := by
  ring

end NeutralRadiusOfALinedThrough
